import Mathlib

/-!
# Passivation and depassivation of P_b centres by atomic hydrogen

A P_b centre is a silicon atom with a dangling bond at the Si/SiO₂ interface. Atomic hydrogen of constant volume density n passivates bare sites (P_b + H → P_bH, rate constant kp) and makes passivated sites bare again (P_bH + H → P_b + H₂, rate constant kr). The sites are alike and independent, and the temperature is fixed. The sum of the rate constants is ksum = kp + kr.

With these two reactions alone, fcon is the fraction of sites that are bare at time t, f0 is its initial value and finf = kr/ksum is its stationary value. Thermal dissociation (P_bH → P_b + H) can be added with the rate kd per passivated site. The stationary bare fraction is then fs = (kr·n + kd)/(ksum·n + kd).
-/

open Real

namespace PassivationAndDepassivationOfPB

/-- Without thermal dissociation, the bare fraction that relaxes exponentially from f0 towards finf at the rate ksum·n satisfies the rate equation for passivation and depassivation by atomic hydrogen. -/
theorem exponential_bare_fraction_satisfies_rate_equation (kp kr n t f0 ksum finf fcon : ℝ) (hkp : 0 < kp) (hkr : 0 < kr) (hn : 0 < n) (ht : 0 < t)
    (hf0 : 0 < f0) (eksum : ksum = kp + kr) (efinf : finf = kr / ksum)
    (efcon : fcon = finf + (f0 - finf) * exp ((-ksum) * n * t)) :
    deriv (fun t ↦ kr / (kp + kr) + (f0 - kr / (kp + kr)) * exp ((-(kp + kr)) * n * t)) t = (-kp) * n * fcon + kr * n * (1 - fcon) := by
  subst efcon efinf eksum
  have hder : HasDerivAt (fun t ↦ kr / (kp + kr) + (f0 - kr / (kp + kr)) * exp ((-(kp + kr)) * n * t)) _ t :=
    (((hasDerivAt_id' _).const_mul ((-(kp + kr)) * n)).exp.const_mul (f0 - kr / (kp + kr))).const_add (kr / (kp + kr))
  rw [hder.deriv]
  field_simp
  ring

/-- The stationary bare fraction with thermal dissociation exceeds the one without it by kp·kd/(ksum·(ksum·n + kd)). -/
theorem stationary_bare_fraction_shift_by_dissociation (kp kr n kd ksum finf fs : ℝ) (hkp : 0 < kp) (hkr : 0 < kr) (hn : 0 < n) (hkd : 0 < kd)
    (eksum : ksum = kp + kr) (efinf : finf = kr / ksum)
    (efs : fs = (kr * n + kd) / (ksum * n + kd)) :
    fs - finf = kp * kd / (ksum * (ksum * n + kd)) := by
  subst efs efinf eksum
  field_simp
  ring

end PassivationAndDepassivationOfPB
